import Mathlib

/-!
# Residual hydroxyls after pair condensation and the selectivity of atomic layer deposition

An oxide serves as the non-growth surface in area-selective atomic layer deposition. Its sites, all initially hydroxylated, form a Bethe lattice (infinite, connected, loop-free) with zz neighbours per site; n is the number of sites in a connected cluster. Neighbouring hydroxyls condense randomly and irreversibly in pairs, with one rate constant and no migration or other loss. For zz > 2, the surviving fraction tends to the floor θ∞ = (zz − 1)^(−zz/(zz − 2)), taken as given here; log is the natural logarithm.

In the first precursor exposure, only hydroxyls bind precursor, with equal probability on both surfaces. The selectivity, the growth minus the non-growth uptake per area divided by their sum, is then S = (1 − rs·x)/(1 + rs·x). Here x is the surviving hydroxyl fraction, and rs is the site density of the non-growth surface divided by the hydroxyl density of the growth surface.
-/

open Real

namespace ResidualHydroxylsAfterPairCondensationAnd

/-- The zz·n link ends of a connected cluster, less the 2(n − 1) used by its internal links, leave (zz − 2)·n + 2 for outgoing links. -/
theorem cluster_outgoing_link_count (zz n : ℝ) (hzz : 0 < zz) (hn : 0 < n) :
    zz * n - 2 * (n - 1) = (zz - 2) * n + 2 := by
  ring

/-- For zz > 2, with zz treated as continuous, the derivative of log θ∞ = −zz·log(zz − 1)/(zz − 2) with respect to zz is −(w − 1/w − 2 log w)/(zz − 2)², where w = zz − 1. -/
theorem deriv_log_hydroxyl_floor_wrt_coordination (zz : ℝ) (hzz : 0 < zz) (hne : zz - 2 ≠ 0) (hne1 : (zz - 2) ^ 2 ≠ 0) (hne2 : zz - 1 ≠ 0) :
    deriv (fun zz ↦ (-zz) * log (zz - 1) / (zz - 2)) zz = (-(zz - 1 - 1 / (zz - 1) - 2 * log (zz - 1))) / (zz - 2) ^ 2 := by
  have hder : HasDerivAt (fun zz ↦ (-zz) * log (zz - 1) / (zz - 2)) _ zz :=
    ((hasDerivAt_id' _).fun_neg.fun_mul (((hasDerivAt_id' _).sub_const 1).log hne2)).fun_div ((hasDerivAt_id' _).sub_const 2) hne
  rw [hder.deriv]
  field_simp
  ring

/-- For positive x and rs, the derivative of the first-exposure selectivity S with respect to the surviving hydroxyl fraction x is −2·rs/(1 + rs·x)². -/
theorem deriv_selectivity_wrt_hydroxyl_fraction (x rs : ℝ) (hx : 0 < x) (hrs : 0 < rs) :
    deriv (fun x ↦ (1 - rs * x) / (1 + rs * x)) x = (-2) * rs / (1 + rs * x) ^ 2 := by
  have hder : HasDerivAt (fun x ↦ (1 - rs * x) / (1 + rs * x)) _ x :=
    (((hasDerivAt_id' _).const_mul rs).const_sub 1).fun_div (((hasDerivAt_id' _).const_mul rs).const_add 1) (by positivity)
  rw [hder.deriv]
  ring

end ResidualHydroxylsAfterPairCondensationAnd
